import Mathlib

/-!
# Currents, carrier profile and voltage drop in the middle region of a p⁺–i–n⁺ rectifier

The middle region of a p⁺–i–n⁺ rectifier carries a steady forward current along +x, from the p⁺ to the n⁺ side. Injection is high, so electron and hole densities are equal. Mobilities and carrier lifetime are constant, the Einstein relations hold, and the end regions are ideal emitters.

sn and sp are the electron and hole mobilities, vt is the thermal voltage kT/q, and q0 the elementary charge. dens is the density of either carrier, grad its derivative with respect to x (taken positive), cur the total current density, and Es the electric field along +x. dd is half the width of the region and tt the carrier lifetime.

With L = √(D·tt) and D = 2·vt·sn·sp/(sn + sp), the ambipolar diffusion coefficient, u is dd/L and y is the position x/L, measured from the centre. b is sn/sp.
-/

open Real

namespace CurrentsCarrierProfileAndVoltageDrop

/-- With the field Es made up of an ohmic and a Dember part, the electron drift and diffusion currents add up to the fraction sn/(sn + sp) of the total current plus an ambipolar diffusion term. -/
theorem electron_current_eq_mobility_share_add_ambipolar_diffusion (sn sp vt dens grad cur q0 Es : ℝ) (hsn : 0 < sn) (hsp : 0 < sp) (hvt : 0 < vt)
    (hdens : 0 < dens) (hgrad : 0 < grad) (hcur : 0 < cur) (hq0 : 0 < q0)
    (eEs : Es = cur / (q0 * (sn + sp) * dens) - (sn - sp) / (sn + sp) * vt * grad / dens) :
    q0 * sn * dens * Es + q0 * sn * vt * grad = sn / (sn + sp) * cur + q0 * 2 * vt * sn * sp / (sn + sp) * grad := by
  subst eEs
  field_simp
  ring

/-- With the same field, the hole drift and diffusion currents together give the fraction sp/(sn + sp) of the total current minus the ambipolar diffusion term. -/
theorem hole_current_eq_mobility_share_sub_ambipolar_diffusion (sn sp vt dens grad cur q0 Es : ℝ) (hsn : 0 < sn) (hsp : 0 < sp) (hvt : 0 < vt)
    (hdens : 0 < dens) (hgrad : 0 < grad) (hcur : 0 < cur) (hq0 : 0 < q0)
    (eEs : Es = cur / (q0 * (sn + sp) * dens) - (sn - sp) / (sn + sp) * vt * grad / dens) :
    q0 * sp * dens * Es - q0 * sp * vt * grad = sp / (sn + sp) * cur - q0 * 2 * vt * sn * sp / (sn + sp) * grad := by
  subst eEs
  field_simp
  ring

/-- At the edge next to the n⁺ region, y = u, the scaled carrier density profile has the slope 2/(b + 1) with respect to y. -/
theorem scaled_carrier_profile_slope_at_n_side (u b : ℝ) (hu : 0 < u) (hb : 0 < b) :
    deriv (fun y ↦ cosh y / sinh u - (b - 1) / (b + 1) * sinh y / cosh u) u = 2 / (b + 1) := by
  have hder : HasDerivAt (fun y ↦ cosh y / sinh u - (b - 1) / (b + 1) * sinh y / cosh u) _ u :=
    ((hasDerivAt_id' _).cosh.div_const (sinh u)).fun_sub (((hasDerivAt_id' _).sinh.const_mul ((b - 1) / (b + 1))).div_const (cosh u))
  rw [hder.deriv]
  field_simp
  ring

/-- The short-region expression for the voltage drop, 2·vt·(dd/L)², equals dd²/tt times the sum of the reciprocal mobilities. -/
theorem short_region_voltage_drop_eq_mobility_form (sn sp vt dd tt : ℝ) (hsn : 0 < sn) (hsp : 0 < sp) (hvt : 0 < vt) (hdd : 0 < dd)
    (htt : 0 < tt) :
    2 * vt * dd ^ 2 / (2 * vt * sn * sp / (sn + sp) * tt) = dd ^ 2 / tt * (1 / sn + 1 / sp) := by
  field_simp
  ring

end CurrentsCarrierProfileAndVoltageDrop
